import Mathlib

/-!
# Stress around a filled via deep in a substrate

A straight via fills a hole in a substrate, the matrix, and is bonded to it. Both solids are isotropic and linearly elastic, strains are small, and the cross-section lies far from the ends of the via. Tensile stress is positive.

In a solid without misfit, u = C·r + B/r is the radial displacement at distance r from the axis, with constants C and B. The Lamé constants are lam and G (the shear modulus), ez is the uniform axial strain, and sr and st are the radial and hoop stresses.

For a via in an infinite matrix with the same elastic constants, Ef is Young's modulus, vf is Poisson's ratio, and ms is the misfit strain, the strain of the free via relative to the stress-free matrix. The quantities r, C, B, lam, G, ez, ms, Ef and vf are taken as positive.
-/

open Real

namespace StressAroundAFilledViaDeep

/-- For the displacement u = C·r + B/r, Hooke's law gives a radial stress equal to the constant 2(lam + G)C + lam·ez minus 2GB/r². -/
theorem radial_stress_of_axisymmetric_displacement (r C B lam G ez u sr : ℝ) (hr : 0 < r) (hC : 0 < C) (hB : 0 < B) (hlam : 0 < lam)
    (hG : 0 < G) (hez : 0 < ez) (eu : u = C * r + B / r)
    (esr : sr = (lam + 2 * G) * deriv (fun r ↦ C * r + B / r) r + lam * u / r + lam * ez) :
    sr = 2 * (lam + G) * C + lam * ez - 2 * G * B / r ^ 2 := by
  subst esr eu
  have hder : HasDerivAt (fun r ↦ C * r + B / r) _ r :=
    ((hasDerivAt_id' _).const_mul C).fun_add ((hasDerivAt_const _ B).fun_div (hasDerivAt_id' _) (by positivity))
  rw [hder.deriv]
  field_simp
  ring

/-- For the displacement u = C·r + B/r, Hooke's law gives a hoop stress equal to the constant 2(lam + G)C + lam·ez plus 2GB/r². -/
theorem hoop_stress_of_axisymmetric_displacement (r C B lam G ez u st : ℝ) (hr : 0 < r) (hC : 0 < C) (hB : 0 < B) (hlam : 0 < lam)
    (hG : 0 < G) (hez : 0 < ez) (eu : u = C * r + B / r)
    (est : st = lam * deriv (fun r ↦ C * r + B / r) r + (lam + 2 * G) * u / r + lam * ez) :
    st = 2 * (lam + G) * C + lam * ez + 2 * G * B / r ^ 2 := by
  subst est eu
  have hder : HasDerivAt (fun r ↦ C * r + B / r) _ r :=
    ((hasDerivAt_id' _).const_mul C).fun_add ((hasDerivAt_const _ B).fun_div (hasDerivAt_id' _) (by positivity))
  rw [hder.deriv]
  field_simp
  ring

/-- When via and matrix have the same elastic constants, the formula for the interface pressure in an infinite matrix reduces to Ef·ms/(2(1 − vf)). -/
theorem interface_pressure_for_equal_elastic_constants (ms Ef vf : ℝ) (hms : 0 < ms) (hEf : 0 < Ef) (hvf : 0 < vf)
    (hne : (1 + vf) * (1 - 2 * vf) / Ef + (1 + vf) / Ef ≠ 0) (hne1 : 2 * (1 - vf) ≠ 0) :
    (1 + vf) * ms / ((1 + vf) * (1 - 2 * vf) / Ef + (1 + vf) / Ef) = Ef * ms / (2 * (1 - vf)) := by
  grind

end StressAroundAFilledViaDeep
